import Mathlib

/-!
# Hole collection at the etch front of a back-illuminated silicon wafer

An n-type silicon wafer is etched anodically from the front and illuminated from the back. Holes are generated at the back face, x = 0, at the rate Gs per unit area; this face has surface recombination velocity Ss. They diffuse through a field-free layer of thickness ds, with diffusion coefficient Ds and diffusion length Ls, to a perfectly collecting planar front at x = ds. Steady state and low injection are assumed. The theorems take as given the excess hole density

p(x) = (Gs·Ls/Ds)·sinh((ds − x)/Ls)/Δ,

where Δ = cosh(ds/Ls) + (Ss·Ls/Ds)·sinh(ds/Ls), named Dsym, is the reciprocal of the collection efficiency. The hole flux toward the front is −Ds·dp/dx. In the last theorem, y is the reduced thickness ds/Ls and gg is the reduced surface recombination velocity Ss·Ls/Ds. All parameters are taken positive.
-/

open Real

namespace HoleCollectionAtTheEtchFront

/-- The excess hole density p(x) vanishes at the collecting front x = ds, written here as p(ds) + Gs = Gs. -/
theorem hole_density_vanishes_at_front (ds Ls Ds Ss Gs : ℝ) (hds : 0 < ds) (hLs : 0 < Ls) (hDs : 0 < Ds) (hSs : 0 < Ss)
    (hGs : 0 < Gs) :
    Gs * Ls / Ds * sinh ((ds - ds) / Ls) / (cosh (ds / Ls) + Ss * Ls / Ds * sinh (ds / Ls)) + Gs = Gs := by
  norm_num

/-- The profile p(x) satisfies the boundary condition at the back face: the surface recombination flux Ss·p(0) and the diffusion flux −Ds·dp/dx at x = 0 add up to the generation rate Gs. -/
theorem hole_density_satisfies_back_face_balance (ds Ls Ds Ss Gs : ℝ) (hds : 0 < ds) (hLs : 0 < Ls) (hDs : 0 < Ds) (hSs : 0 < Ss)
    (hGs : 0 < Gs) :
    Ss * (Gs * Ls / Ds * sinh ((ds - 0) / Ls) / (cosh (ds / Ls) + Ss * Ls / Ds * sinh (ds / Ls))) - Ds * deriv (fun x ↦ Gs * Ls / Ds * sinh ((ds - x) / Ls) / (cosh (ds / Ls) + Ss * Ls / Ds * sinh (ds / Ls))) 0 = Gs := by
  have hder : HasDerivAt (fun x ↦ Gs * Ls / Ds * sinh ((ds - x) / Ls) / (cosh (ds / Ls) + Ss * Ls / Ds * sinh (ds / Ls))) _ 0 :=
    ((((hasDerivAt_id' _).const_sub ds).div_const Ls).sinh.const_mul (Gs * Ls / Ds)).div_const (cosh (ds / Ls) + Ss * Ls / Ds * sinh (ds / Ls))
  rw [hder.deriv]
  field_simp
  ring

/-- The flux of holes lost by recombination at the back face, Ss·p(0), equals Gs·(Ss·Ls/Ds)·sinh(ds/Ls)/Dsym. -/
theorem back_face_recombination_flux (ds Ls Ds Ss Gs Dsym : ℝ) (hds : 0 < ds) (hLs : 0 < Ls) (hDs : 0 < Ds) (hSs : 0 < Ss)
    (hGs : 0 < Gs) (eDsym : Dsym = cosh (ds / Ls) + Ss * Ls / Ds * sinh (ds / Ls)) :
    Ss * (Gs * Ls / Ds * sinh ((ds - 0) / Ls) / (cosh (ds / Ls) + Ss * Ls / Ds * sinh (ds / Ls))) = Gs * (Ss * Ls / Ds) * sinh (ds / Ls) / Dsym := by
  subst eDsym
  ring

/-- At fixed gg, the derivative of the reciprocal collection efficiency cosh y + gg·sinh y with respect to the reduced thickness y is sinh y + gg·cosh y. -/
theorem deriv_inverse_collection_efficiency_wrt_reduced_thickness (gg y : ℝ) (hgg : 0 < gg) (hy : 0 < y) :
    deriv (fun y ↦ cosh y + gg * sinh y) y = sinh y + gg * cosh y := by
  have hder : HasDerivAt (fun y ↦ cosh y + gg * sinh y) _ y :=
    (hasDerivAt_id' _).cosh.fun_add ((hasDerivAt_id' _).sinh.const_mul gg)
  rw [hder.deriv]
  ring

end HoleCollectionAtTheEtchFront
